import Mathlib

/-!
# Coarsening of interstitial dislocation loops: growth law and the content lost by conserving ΣR³

Flat circular interstitial dislocation loops in silicon coarsen at constant temperature in a closed layer. A loop of radius R holds interstitials in proportion to R² and obeys dR/dt = Ak(1/Rc − 1/R), with Ak a positive constant, t time and Rc the common critical radius. Conserving ΣR² is correct; conserving ΣR³ is wrong and gives Rc = ⟨R²⟩/⟨R⟩, where ⟨·⟩ averages over loops.

For three loops, r1, r2, r3 are the radii, ra their mean, rb their mean square, and x is Rc. In self-similar coarsening, u = R/Rc, w = u/(2 − u), and g is the constant Ak/(Rc·dRc/dt). Rg = √(1 + 2·Ak·t/g) is Rc with initial value 1; Rt is Rg at the Lifshitz–Slyozov value g = 4. There the wrong constraint gives ⟨u⟩ = ⟨u²⟩ = 8/9 and loop density 1/Rt³ relative to its initial value.
-/

open Real

namespace CoarseningOfInterstitialDislocationLoopsGrowth

/-- For the critical radius Rg = √(1 + 2·Ak·t/g), the ratio Ak/(Rg·dRg/dt) equals the constant g. -/
theorem square_root_growth_gives_constant_g (t Ak g Rg : ℝ) (ht : 0 < t) (hAk : 0 < Ak) (hg : 0 < g)
    (hne : Rg * deriv (fun t ↦ √(1 + 2 * Ak * t / g)) t ≠ 0)
    (eRg : Rg = √(1 + 2 * Ak * t / g)) :
    Ak / (Rg * deriv (fun t ↦ √(1 + 2 * Ak * t / g)) t) = g := by
  subst eRg
  have hder : HasDerivAt (fun t ↦ √(1 + 2 * Ak * t / g)) _ t :=
    ((((hasDerivAt_id' _).const_mul (2 * Ak)).div_const g).const_add 1).sqrt (by positivity)
  rw [hder.deriv]
  field_simp

/-- For a loop of radius R = u·Rg obeying the growth law, (dR/dt − u·dRg/dt)/(dRg/dt), which is the rate of change of u per unit ln Rg, equals g(1 − 1/u) − u. -/
theorem scaled_radius_velocity (u t Ak g Rg : ℝ) (hu : 0 < u) (ht : 0 < t) (hAk : 0 < Ak) (hg : 0 < g)
    (hne : deriv (fun t ↦ √(1 + 2 * Ak * t / g)) t ≠ 0) (eRg : Rg = √(1 + 2 * Ak * t / g)) :
    (Ak * (1 / Rg - 1 / (u * Rg)) - u * deriv (fun t ↦ √(1 + 2 * Ak * t / g)) t) / deriv (fun t ↦ √(1 + 2 * Ak * t / g)) t = g * (1 - 1 / u) - u := by
  subst eRg
  have hder : HasDerivAt (fun t ↦ √(1 + 2 * Ak * t / g)) _ t :=
    ((((hasDerivAt_id' _).const_mul (2 * Ak)).div_const g).const_add 1).sqrt (by positivity)
  rw [hder.deriv]
  field_simp

/-- At g = 4, the velocity 4(1 − 1/u) − u of the scaled radius equals −(2 − u)²/u. -/
theorem scaled_velocity_at_g_four (u : ℝ) (hu : 0 < u) :
    4 * (1 - 1 / u) - u = (-(2 - u) ^ 2) / u := by
  field_simp
  ring

/-- The scaled radius, written as u = 2w/(1 + w), has derivative du/dw = 2/(1 + w)² for w > 0. -/
theorem derivative_of_scaled_radius_in_w (w : ℝ) (hw : 0 < w) :
    deriv (fun w ↦ 2 * w / (1 + w)) w = 2 / (1 + w) ^ 2 := by
  have hder : HasDerivAt (fun w ↦ 2 * w / (1 + w)) _ w :=
    ((hasDerivAt_id' _).const_mul 2).fun_div ((hasDerivAt_id' _).const_add 1) (by positivity)
  rw [hder.deriv]
  ring

/-- For three loops obeying the growth law with critical radius x, the rate Σ2R·dR/dt of the sum of squared radii equals 2·Ak·3·(ra/x − 1). -/
theorem rate_of_sum_of_squared_radii_three_loops (x Ak r1 r2 r3 ra : ℝ) (hx : 0 < x) (hAk : 0 < Ak) (hr1 : 0 < r1) (hr2 : 0 < r2)
    (hr3 : 0 < r3) (era : ra = (r1 + r2 + r3) / 3) :
    2 * Ak * (r1 * (1 / x - 1 / r1) + r2 * (1 / x - 1 / r2) + r3 * (1 / x - 1 / r3)) = 2 * Ak * 3 * (ra / x - 1) := by
  subst era
  field_simp
  ring

/-- For three loops with the critical radius rb/ra of the wrong constraint, the rate Σ2R·dR/dt equals −2·Ak·3·(rb − ra²)/rb, where rb − ra² is the variance of the radii. -/
theorem wrong_critical_radius_content_rate_from_variance (Ak r1 r2 r3 ra rb : ℝ) (hAk : 0 < Ak) (hr1 : 0 < r1) (hr2 : 0 < r2) (hr3 : 0 < r3)
    (era : ra = (r1 + r2 + r3) / 3) (erb : rb = (r1 ^ 2 + r2 ^ 2 + r3 ^ 2) / 3) :
    2 * Ak * (r1 * (ra / rb - 1 / r1) + r2 * (ra / rb - 1 / r2) + r3 * (ra / rb - 1 / r3)) = (-2) * Ak * 3 * (rb - ra ^ 2) / rb := by
  subst erb era
  field_simp
  ring

/-- In the wrong self-similar solution, the mean square radius (8/9)·Rt² times the density 1/Rt³ has time derivative 2·Ak·(1/Rt³)·(8/9 − 1). -/
theorem content_rate_of_wrong_self_similar_solution (t Ak Rt : ℝ) (ht : 0 < t) (hAk : 0 < Ak) (eRt : Rt = √(1 + Ak * t / 2)) :
    deriv (fun t ↦ 8 / 9 * (√(1 + Ak * t / 2)) ^ 2 * (1 / (√(1 + Ak * t / 2)) ^ 3)) t = 2 * Ak * (1 / Rt ^ 3) * (8 / 9 - 1) := by
  subst eRt
  have hder : HasDerivAt (fun t ↦ 8 / 9 * (√(1 + Ak * t / 2)) ^ 2 * (1 / (√(1 + Ak * t / 2)) ^ 3)) _ t :=
    (((((((hasDerivAt_id' _).const_mul Ak).div_const 2).const_add 1).sqrt (by positivity)).fun_pow 2).const_mul (8 / 9)).fun_mul ((hasDerivAt_const _ 1).fun_div ((((((hasDerivAt_id' _).const_mul Ak).div_const 2).const_add 1).sqrt (by positivity)).fun_pow 3) (by positivity))
  rw [hder.deriv]
  field_simp
  ring

/-- With initial mean radius 1, the squared mean radius is taken as 1 + Ak·t/2 in the correct solution and 1 + (32/81)·Ak·t in the wrong one. The ratio of their slopes in time, correct to wrong, is 81/64. -/
theorem ratio_of_correct_to_wrong_squared_mean_radius_slopes (t Ak : ℝ) (ht : 0 < t) (hAk : 0 < Ak)
    (hne : deriv (fun t ↦ (√(1 + 32 / 81 * Ak * t)) ^ 2) t ≠ 0) :
    deriv (fun t ↦ (√(1 + Ak * t / 2)) ^ 2) t / deriv (fun t ↦ (√(1 + 32 / 81 * Ak * t)) ^ 2) t = 81 / 64 := by
  have hder1 : HasDerivAt (fun t ↦ (√(1 + Ak * t / 2)) ^ 2) _ t :=
    (((((hasDerivAt_id' _).const_mul Ak).div_const 2).const_add 1).sqrt (by positivity)).fun_pow 2
  have hder2 : HasDerivAt (fun t ↦ (√(1 + 32 / 81 * Ak * t)) ^ 2) _ t :=
    ((((hasDerivAt_id' _).const_mul (32 / 81 * Ak)).const_add 1).sqrt (by positivity)).fun_pow 2
  rw [hder1.deriv, hder2.deriv]
  field_simp
  ring

end CoarseningOfInterstitialDislocationLoopsGrowth
